import Mathlib

/-!
# Image charges and a Drude molecule above a dielectric surface

A flat, linear and isotropic oxide of relative permittivity ep fills the half-space below a vacuum. The fields are electrostatic. A point charge Q sits at height hh above the surface; rho is the lateral distance from it and t the vertical coordinate, zero on the surface. The vacuum potential is that of Q and an image charge −gQ at t = −hh, with g = (ep − 1)/(ep + 1). The oxide potential is that of a charge (1 − g)Q at t = hh. Both potentials are divided by Q/(4πε₀).

A molecule above the oxide is modelled as a fixed charge −q at height d and a movable charge q at height d + u, displaced along the surface normal only. Its interaction energy with its image charges contains gr = g q²/(4πε₀).
-/

open Real

namespace ImageChargesAndADrudeMolecule

/-- On the surface, the vacuum potential of the charge and its image equals the potential in the oxide. -/
theorem image_potential_continuous_at_surface (ep hh rho : ℝ) (hep : 0 < ep) (hhh : 0 < hh) (hrho : 0 < rho)
    (hne : √(rho ^ 2 + (0 - hh) ^ 2) ≠ 0) (hne1 : √(rho ^ 2 + (0 + hh) ^ 2) ≠ 0) :
    1 / √(rho ^ 2 + (0 - hh) ^ 2) - (ep - 1) / (ep + 1) / √(rho ^ 2 + (0 + hh) ^ 2) = (1 - (ep - 1) / (ep + 1)) / √(rho ^ 2 + (0 - hh) ^ 2) := by
  ring

/-- On the surface, the vertical derivative of the vacuum potential equals ep times that of the oxide potential. The normal component of the displacement field is therefore continuous there. -/
theorem normal_displacement_field_continuous_at_surface (ep hh rho : ℝ) (hep : 0 < ep) (hhh : 0 < hh) (hrho : 0 < rho)
    (hne : √(rho ^ 2 + (0 - hh) ^ 2) ≠ 0) (hne1 : √(rho ^ 2 + (0 + hh) ^ 2) ≠ 0) :
    deriv (fun t ↦ 1 / √(rho ^ 2 + (t - hh) ^ 2) - (ep - 1) / (ep + 1) / √(rho ^ 2 + (t + hh) ^ 2)) 0 = ep * deriv (fun t ↦ (1 - (ep - 1) / (ep + 1)) / √(rho ^ 2 + (t - hh) ^ 2)) 0 := by
  have hder1 : HasDerivAt (fun t ↦ 1 / √(rho ^ 2 + (t - hh) ^ 2) - (ep - 1) / (ep + 1) / √(rho ^ 2 + (t + hh) ^ 2)) _ 0 :=
    ((hasDerivAt_const _ 1).fun_div (((((hasDerivAt_id' _).sub_const hh).fun_pow 2).const_add (rho ^ 2)).sqrt (by positivity)) (by positivity)).fun_sub ((hasDerivAt_const _ ((ep - 1) / (ep + 1))).fun_div (((((hasDerivAt_id' _).add_const hh).fun_pow 2).const_add (rho ^ 2)).sqrt (by positivity)) (by positivity))
  have hder2 : HasDerivAt (fun t ↦ (1 - (ep - 1) / (ep + 1)) / √(rho ^ 2 + (t - hh) ^ 2)) _ 0 :=
    (hasDerivAt_const _ (1 - (ep - 1) / (ep + 1))).fun_div (((((hasDerivAt_id' _).sub_const hh).fun_pow 2).const_add (rho ^ 2)).sqrt (by positivity)) (by positivity)
  rw [hder1.deriv, hder2.deriv]
  field_simp
  ring

/-- The derivative of the molecule's interaction energy with its image charges with respect to the normal displacement u is zero at u = 0. -/
theorem image_energy_deriv_zero_at_zero_displacement (gr d : ℝ) (hgr : 0 < gr) (hd : 0 < d) (hne : 2 * (d + 0) ≠ 0) (hne1 : 2 * d + 0 ≠ 0) :
    deriv (fun u ↦ (-(gr / 2)) * (1 / (2 * d) + 1 / (2 * (d + u)) - 2 / (2 * d + u))) 0 = 0 := by
  have hder : HasDerivAt (fun u ↦ (-(gr / 2)) * (1 / (2 * d) + 1 / (2 * (d + u)) - 2 / (2 * d + u))) _ 0 :=
    ((((hasDerivAt_const _ 1).fun_div (((hasDerivAt_id' _).const_add d).const_mul 2) (by positivity)).const_add (1 / (2 * d))).fun_sub ((hasDerivAt_const _ 2).fun_div ((hasDerivAt_id' _).const_add (2 * d)) (by positivity))).const_mul (-(gr / 2))
  rw [hder.deriv]
  ring

end ImageChargesAndADrudeMolecule
